import Mathlib

/-!
# Motion of the faceted leading edge of a horizontally pulled silicon ribbon

A silicon ribbon is pulled over its melt at speed v. Its leading edge, at downstream position X at time t, carries a flat facet at angle θ to the melt surface. The facet is assumed to grow at normal speed b·ΔT(X), with b a constant kinetic coefficient and ΔT a prescribed edge undercooling bounded by ΔTₘ. Hence dX/dt = v − b·ΔT(X)/sin θ. The speed w = b·ΔTₘ/sin θ bounds the steady pull speeds.

For a ramp of length ell, ΔT = ΔTₘ·X/ell on 0 ≤ X ≤ ell, so there dX/dt = v − w·X/ell; Xramp denotes the closed-form edge position on this ramp. For the exponential profile ΔT = ΔTₘ·(1 − exp(−X/ell)), ell is the characteristic length, and q = v − w is the excess pull speed. The quantities ell, v, w and q are taken positive.
-/

open Real

namespace MotionOfTheFacetedLeadingEdge

/-- For t > 0, the position Xramp = (ell·v/w)·(1 − exp(−w·t/ell)) has time derivative v − w·Xramp/ell, so it satisfies the equation of motion for the edge on the ramp. -/
theorem ramp_position_satisfies_edge_equation (t ell v w Xramp : ℝ) (ht : 0 < t) (hell : 0 < ell) (hv : 0 < v) (hw : 0 < w)
    (eXramp : Xramp = ell * v / w * (1 - exp ((-w) * t / ell))) :
    deriv (fun t ↦ ell * v / w * (1 - exp ((-w) * t / ell))) t = v - w * Xramp / ell := by
  subst eXramp
  have hder : HasDerivAt (fun t ↦ ell * v / w * (1 - exp ((-w) * t / ell))) _ t :=
    ((((hasDerivAt_id' _).const_mul (-w)).div_const ell).exp.const_sub 1).const_mul (ell * v / w)
  rw [hder.deriv]
  field_simp
  ring

/-- The closed-form edge position on the ramp, (ell·v/w)·(1 − exp(−w·t/ell)), is zero at t = 0. -/
theorem ramp_position_starts_at_zero (ell v w : ℝ) (hell : 0 < ell) (hv : 0 < v) (hw : 0 < w) :
    ell * v / w * (1 - exp ((-w) * 0 / ell)) = 0 := by
  norm_num

/-- For the exponential profile at a pull speed w + q above the limit w, the expression for the edge position, ell·ln(((w + q)·exp(q·t/ell) − w)/q), is zero at t = 0. -/
theorem exponential_profile_position_above_limit_starts_at_zero (ell w q : ℝ) (hell : 0 < ell) (hw : 0 < w) (hq : 0 < q) :
    ell * log (((w + q) * exp (q * 0 / ell) - w) / q) = 0 := by
  norm_num

end MotionOfTheFacetedLeadingEdge
